import Mathlib

/-!
# Critical field for channel cracking of a tensile piezoelectric barrier

A wurtzite barrier (thickness hh, stiffnesses cᵢⱼ, piezoelectric constants eᵢⱼ) with a traction-free top is held by its substrate at tensile misfit strain x1. A uniform total field fld along the polar axis, pointing from substrate to surface, gives the in-plane stress σ = mm·x1+ee·fld. Here mm = c₁₁+c₁₂−2c₁₃²/c₃₃ is the biaxial modulus and ee = e₃₃c₁₃/c₃₃−e₃₁ the effective piezoelectric coefficient.

In linear elasticity, ignoring the crack's electrical energy, a long channel crack spanning the thickness releases zz·σ²·hh/yy per unit crack area, where yy = c₁₁−c₁₃²/c₃₃ is the plane-strain modulus and zz a dimensionless channel factor. It can advance when this reaches the fracture energy gg (both faces together). The critical stress is scs = √(gg·yy/(zz·hh)), the critical field Ecs = (scs−mm·x1)/ee, and the amplification factor Amps = scs/(scs−mm·x1). The Lamé constants of an isotropic solid are lam and mu.
-/

open Real

namespace CriticalFieldForChannelCrackingOf

/-- With the isotropic stiffnesses c₁₁ = c₃₃ = lam + 2·mu and c₁₃ = lam, the plane-strain modulus c₁₁ − c₁₃²/c₃₃ equals 4·mu·(lam + mu)/(lam + 2·mu). -/
theorem isotropic_plane_strain_modulus_in_lame_constants (lam mu : ℝ) (hlam : 0 < lam) (hmu : 0 < mu) :
    lam + 2 * mu - lam ^ 2 / (lam + 2 * mu) = 4 * mu * (lam + mu) / (lam + 2 * mu) := by
  field_simp
  ring

/-- The isotropic plane-strain modulus 4·mu·(lam + mu)/(lam + 2·mu) equals 2·mu/(1 − ν), where ν = lam/(2·(lam + mu)) is Poisson's ratio. -/
theorem isotropic_plane_strain_modulus_in_poisson_ratio (lam mu : ℝ) (hlam : 0 < lam) (hmu : 0 < mu) (hne : 1 - lam / (2 * (lam + mu)) ≠ 0) :
    4 * mu * (lam + mu) / (lam + 2 * mu) = 2 * mu / (1 - lam / (2 * (lam + mu))) := by
  grind

/-- At a positive field, the channel's energy release rate equals its zero-field value times (1 + fld/Es)², with the field scale Es = mm·x1/ee. -/
theorem release_rate_eq_zero_field_rate_mul_field_factor (x1 fld hh yy zz mm ee : ℝ) (hx1 : 0 < x1) (hfld : 0 < fld) (hhh : 0 < hh) (hyy : 0 < yy)
    (hzz : 0 < zz) (hmm : 0 < mm) (hee : 0 < ee) :
    zz * (mm * x1 + ee * fld) ^ 2 * hh / yy = zz * (mm * x1) ^ 2 * hh / yy * (1 + fld / (mm * x1 / ee)) ^ 2 := by
  field_simp

/-- With the other parameters fixed and Ecs ≠ 0, the relative change of the critical field per relative change of the fracture energy gg is, to first order, Amps/2. -/
theorem critical_field_sensitivity_to_fracture_energy (x1 hh yy gg zz mm ee scs Amps Ecs : ℝ) (hx1 : 0 < x1) (hhh : 0 < hh) (hyy : 0 < yy)
    (hgg : 0 < gg) (hzz : 0 < zz) (hmm : 0 < mm) (hee : 0 < ee) (hne : scs - mm * x1 ≠ 0)
    (hne1 : Ecs ≠ 0) (escs : scs = √(gg * yy / (zz * hh)))
    (eAmps : Amps = scs / (scs - mm * x1)) (eEcs : Ecs = (scs - mm * x1) / ee) :
    gg * deriv (fun gg ↦ (√(gg * yy / (zz * hh)) - mm * x1) / ee) gg / Ecs = Amps / 2 := by
  subst eEcs eAmps escs
  have hder : HasDerivAt (fun gg ↦ (√(gg * yy / (zz * hh)) - mm * x1) / ee) _ gg :=
    (((((hasDerivAt_id' _).mul_const yy).div_const (zz * hh)).sqrt (by positivity)).sub_const (mm * x1)).div_const ee
  rw [hder.deriv]
  grind

/-- With the other parameters fixed and Ecs ≠ 0, the relative change of the critical field per relative change of the channel factor zz is, to first order, −Amps/2. -/
theorem critical_field_sensitivity_to_channel_factor (x1 hh yy gg zz mm ee scs Amps Ecs : ℝ) (hx1 : 0 < x1) (hhh : 0 < hh) (hyy : 0 < yy)
    (hgg : 0 < gg) (hzz : 0 < zz) (hmm : 0 < mm) (hee : 0 < ee) (hne : scs - mm * x1 ≠ 0)
    (hne1 : Ecs ≠ 0) (escs : scs = √(gg * yy / (zz * hh)))
    (eAmps : Amps = scs / (scs - mm * x1)) (eEcs : Ecs = (scs - mm * x1) / ee) :
    zz * deriv (fun zz ↦ (√(gg * yy / (zz * hh)) - mm * x1) / ee) zz / Ecs = (-Amps) / 2 := by
  subst eEcs eAmps escs
  have hder : HasDerivAt (fun zz ↦ (√(gg * yy / (zz * hh)) - mm * x1) / ee) _ zz :=
    ((((hasDerivAt_const _ (gg * yy)).fun_div ((hasDerivAt_id' _).mul_const hh) (by positivity)).sqrt (by positivity)).sub_const (mm * x1)).div_const ee
  rw [hder.deriv]
  grind

/-- With the other parameters fixed and Ecs ≠ 0, the relative change of the critical field per relative change of the barrier thickness hh is, to first order, −Amps/2. -/
theorem critical_field_sensitivity_to_thickness (x1 hh yy gg zz mm ee scs Amps Ecs : ℝ) (hx1 : 0 < x1) (hhh : 0 < hh) (hyy : 0 < yy)
    (hgg : 0 < gg) (hzz : 0 < zz) (hmm : 0 < mm) (hee : 0 < ee) (hne : scs - mm * x1 ≠ 0)
    (hne1 : Ecs ≠ 0) (escs : scs = √(gg * yy / (zz * hh)))
    (eAmps : Amps = scs / (scs - mm * x1)) (eEcs : Ecs = (scs - mm * x1) / ee) :
    hh * deriv (fun hh ↦ (√(gg * yy / (zz * hh)) - mm * x1) / ee) hh / Ecs = (-Amps) / 2 := by
  subst eEcs eAmps escs
  have hder : HasDerivAt (fun hh ↦ (√(gg * yy / (zz * hh)) - mm * x1) / ee) _ hh :=
    ((((hasDerivAt_const _ (gg * yy)).fun_div ((hasDerivAt_id' _).const_mul zz) (by positivity)).sqrt (by positivity)).sub_const (mm * x1)).div_const ee
  rw [hder.deriv]
  grind

/-- With the other parameters fixed and Ecs ≠ 0, the relative change of the critical field per relative change of the misfit strain x1 is, to first order, −(Amps − 1). -/
theorem critical_field_sensitivity_to_misfit_strain (x1 hh yy gg zz mm ee scs Amps Ecs : ℝ) (hx1 : 0 < x1) (hhh : 0 < hh) (hyy : 0 < yy)
    (hgg : 0 < gg) (hzz : 0 < zz) (hmm : 0 < mm) (hee : 0 < ee) (hne : scs - mm * x1 ≠ 0)
    (hne1 : Ecs ≠ 0) (escs : scs = √(gg * yy / (zz * hh)))
    (eAmps : Amps = scs / (scs - mm * x1)) (eEcs : Ecs = (scs - mm * x1) / ee) :
    x1 * deriv (fun x1 ↦ (√(gg * yy / (zz * hh)) - mm * x1) / ee) x1 / Ecs = -(Amps - 1) := by
  subst eEcs eAmps escs
  have hder : HasDerivAt (fun x1 ↦ (√(gg * yy / (zz * hh)) - mm * x1) / ee) _ x1 :=
    (((hasDerivAt_id' _).const_mul mm).const_sub (√(gg * yy / (zz * hh)))).div_const ee
  rw [hder.deriv]
  grind

/-- With the other parameters fixed and Ecs ≠ 0, the relative change of the critical field per relative change of the effective piezoelectric coefficient ee is, to first order, −1. -/
theorem critical_field_sensitivity_to_piezoelectric_coefficient (x1 hh yy gg zz mm ee scs Ecs : ℝ) (hx1 : 0 < x1) (hhh : 0 < hh) (hyy : 0 < yy)
    (hgg : 0 < gg) (hzz : 0 < zz) (hmm : 0 < mm) (hee : 0 < ee) (hne : Ecs ≠ 0)
    (escs : scs = √(gg * yy / (zz * hh))) (eEcs : Ecs = (scs - mm * x1) / ee) :
    ee * deriv (fun ee ↦ (√(gg * yy / (zz * hh)) - mm * x1) / ee) ee / Ecs = -1 := by
  subst eEcs escs
  have hder : HasDerivAt (fun ee ↦ (√(gg * yy / (zz * hh)) - mm * x1) / ee) _ ee :=
    (hasDerivAt_const _ (√(gg * yy / (zz * hh)) - mm * x1)).fun_div (hasDerivAt_id' _) (by positivity)
  rw [hder.deriv]
  grind

end CriticalFieldForChannelCrackingOf
